# For independent and identically distributed searches, assuming equally likely saddles never underestimates the expected completeness of a catalogue

A code searches for the saddle points around an energy minimum and has to judge how much of the list it has found. Let there be $k\ge 1$ saddles, and let each search end at saddle $i$ with probability $p_i\ge 0$, where $\sum_i p_i=1$. This normalisation means that every counted search ends at a listed saddle, so failed searches are left out of the count.

A record $\omega$ of $N$ independent searches lists the saddle $\omega_j$ found by each search $j$. Its probability is $P(\omega)=\prod_j p_{\omega_j}$. Averaged over all records, $U_N$ is the expected number of saddles not found and $C_N$ is the expected completeness, the fraction of the $k$ saddles found at least once. Completeness here counts saddles and does not weight them by their rates.

## The bound and its use in a stopping rule

The expected unseen number satisfies

$$U_N=\sum_i(1-p_i)^N\;\ge\; k\left(1-\frac1k\right)^N .$$

For $N\ge2$, equality holds exactly when every $p_i=1/k$.

Suppose that a kinetic Monte Carlo code builds its event table from saddle searches and stops once $1-(1-1/k)^N$ reaches a target. This rule needs the number $k$ of saddles, which is usually not known in advance; here it is taken as given. For independent searches with fixed probabilities over $k$ saddles, that expression is an upper bound on the expected completeness. With unequal probabilities and at least two searches, it is strictly too optimistic.

## From missed saddles to a quadratic gap

All $N$ searches miss saddle $i$ with probability

$$\sum_{\omega:\,\omega_j\ne i\ \forall j}\ \prod_j p_{\omega_j}=\Big(\sum_{a\ne i}p_a\Big)^N=(1-p_i)^N .$$

The unseen number of a record is a sum over $i$ of indicators "saddle $i$ was missed". Exchanging the sums over $i$ and $\omega$ gives the formula for $U_N$.

Next, for $x,c\ge0$ and $n\ge0$, set $d=x-c$ and

$$T_n=c^{n+2}+(n+2)c^{n+1}d+(n+1)c^n d^2 .$$

Then $x^{n+2}\ge T_n$. For $n=0$ the two sides are equal, since $T_0=(c+d)^2$. For the induction step, expanding with $x=c+d$ gives

$$x^{n+3}-T_{n+1}=x\,(x^{n+2}-T_n)+(n+1)c^n d^2x\ \ge 0 .$$

Take $x=1-p_i$ and $c=1-1/k$. Both are nonnegative, because nonnegative probabilities with sum one are at most one. Summed over $i$, the linear terms cancel: $\sum_i(1-p_i-c)=(k-1)-(k-1)=0$. For $N=n+2$ this leaves

$$U_N\ge k c^N+(N-1)c^{N-2}\sum_i\left(p_i-\frac1k\right)^2 .$$

The last term is nonnegative, which proves the bound for $N\ge2$. At $N=0$ both sides of the bound equal $k$, and at $N=1$ both equal $k-1$.

Now suppose equality holds for some $N\ge2$. If $k=1$, the only probability is $1=1/k$. If $k\ge2$, then $c>0$, so the sum of squares vanishes and every $p_i=1/k$. Conversely, equal probabilities give equality by substitution.

In each record the found and unseen saddles add up to $k$, and the record probabilities add up to $(\sum_i p_i)^N=1$. Hence $C_N=1-U_N/k$, and a lower bound on $U_N$ is an upper bound on $C_N$.

## Three saddles and three searches

Take $p=(\tfrac12,\tfrac14,\tfrac14)$ and $N=3$. Then

$$U_3=\tfrac18+2\cdot\tfrac{27}{64}=\tfrac{31}{32}\approx0.969,\qquad 3\left(\tfrac23\right)^3=\tfrac89\approx0.889 .$$

The difference is $23/288\approx0.080$. The quadratic term guarantees $2\cdot\tfrac23\cdot\tfrac1{24}=\tfrac1{18}\approx0.056$ of it. The expected completeness is $65/96\approx0.677$, while the equal-probability formula gives $19/27\approx0.704$.

## The Lean file

```lean
import Mathlib

open Finset

namespace SaddleCatalogue

noncomputable section

variable {ι : Type*} [Fintype ι] [DecidableEq ι] {p : ι → ℝ}

/-- Probability of the record `ω` of `N` independent searches, where search `j` finds
saddle `ω j`. -/
def recordProb (p : ι → ℝ) {N : ℕ} (ω : Fin N → ι) : ℝ := ∏ j, p (ω j)

/-- The set of saddles found at least once in the record `ω`. -/
def found {N : ℕ} (ω : Fin N → ι) : Finset ι := univ.image ω

/-- Expected number of saddles not found in `N` searches. -/
def expectedUnseen (p : ι → ℝ) (N : ℕ) : ℝ :=
  ∑ ω : Fin N → ι, recordProb p ω * ((found ω)ᶜ.card : ℝ)

/-- Expected fraction of all saddles found in `N` searches, for a nonempty set of saddles. -/
def expectedCompleteness (p : ι → ℝ) (N : ℕ) : ℝ :=
  ∑ ω : Fin N → ι, recordProb p ω * (((found ω).card : ℝ) / Fintype.card ι)

/-- Equally likely saddles: each has probability `1/k`, for a nonempty set of `k` saddles. -/
def equalOdds (ι : Type*) [Fintype ι] : ι → ℝ := fun _ => 1 / (Fintype.card ι : ℝ)

omit [DecidableEq ι] in
/-- If the search probabilities sum to one, there is at least one saddle. -/
theorem one_le_card (hp1 : ∑ i, p i = 1) : (1 : ℝ) ≤ Fintype.card ι := by
  rcases isEmpty_or_nonempty ι with h | h
  · simp at hp1
  · exact_mod_cast Fintype.card_pos (α := ι)

/-- If the search probabilities sum to one, all `N` searches miss saddle `i` with
probability `(1 - p i) ^ N`. -/
theorem prob_missed (hp1 : ∑ i, p i = 1) (i : ι) (N : ℕ) :
    ∑ ω : Fin N → ι, (if ∀ j, ω j ≠ i then recordProb p ω else 0) = (1 - p i) ^ N := by
  have h : 1 - p i = ∑ a, (if a = i then (0 : ℝ) else p a) := by
    have h2 : ∑ a, (if a = i then p a else 0) = p i := by simp
    have h3 : (∑ a, (if a = i then (0 : ℝ) else p a)) + (∑ a, (if a = i then p a else 0))
        = ∑ a, p a := by
      rw [← sum_add_distrib]
      exact sum_congr rfl (fun a _ => by split_ifs <;> simp)
    linarith
  -- a power of a sum is a sum over records
  rw [h, Fintype.sum_pow]
  refine sum_congr rfl fun ω _ => ?_
  unfold recordProb
  by_cases hω : ∀ j, ω j ≠ i
  · rw [if_pos hω]
    exact prod_congr rfl (fun j _ => (if_neg (hω j)).symm)
  · rw [if_neg hω]
    obtain ⟨j, hj⟩ := not_forall.mp hω
    symm
    apply prod_eq_zero (mem_univ j)
    exact if_pos (not_not.mp hj)

/-- If the search probabilities sum to one, the expected number of unseen saddles is
the sum of `(1 - p i) ^ N` over all saddles. -/
theorem expectedUnseen_eq (hp1 : ∑ i, p i = 1) (N : ℕ) :
    expectedUnseen p N = ∑ i, (1 - p i) ^ N := by
  have h : ∑ i, (1 - p i) ^ N
      = ∑ i, ∑ ω : Fin N → ι, (if ∀ j, ω j ≠ i then recordProb p ω else 0) :=
    sum_congr rfl fun i _ => (prob_missed hp1 i N).symm
  rw [h, sum_comm]
  refine sum_congr rfl fun ω _ => ?_
  have hf : (found ω)ᶜ = univ.filter (fun i => ∀ j, ω j ≠ i) := by
    ext i
    simp [found]
  rw [hf, card_filter, Nat.cast_sum, mul_sum]
  exact sum_congr rfl fun i _ => by split_ifs <;> simp

/-- For nonnegative `x` and `c`, the power `x ^ (n+2)` lies above its tangent line at `c`
by at least a quadratic term in `x - c`. -/
theorem pow_above_tangent {x c : ℝ} (hx : 0 ≤ x) (hc : 0 ≤ c) (n : ℕ) :
    c ^ (n + 2) + ((n : ℝ) + 2) * c ^ (n + 1) * (x - c) + ((n : ℝ) + 1) * c ^ n * (x - c) ^ 2
      ≤ x ^ (n + 2) := by
  induction n with
  | zero =>
    apply le_of_eq
    push_cast
    ring
  | succ n ih =>
    have h1 := mul_nonneg hx (sub_nonneg.mpr ih)
    have h2 : 0 ≤ ((n : ℝ) + 1) * c ^ n * (x - c) ^ 2 * x := by positivity
    refine sub_nonneg.mp (le_of_le_of_eq (add_nonneg h1 h2) ?_)
    push_cast
    ring

/-- For search probabilities that are nonnegative and sum to one, the expected unseen number
after `n + 2` searches exceeds `k (1 - 1/k) ^ (n+2)` by at least a multiple of the squared
spread of the probabilities about `1/k`. -/
theorem expectedUnseen_gap (hp0 : ∀ i, 0 ≤ p i) (hp1 : ∑ i, p i = 1) (n : ℕ) :
    (Fintype.card ι : ℝ) * (1 - 1 / (Fintype.card ι : ℝ)) ^ (n + 2)
      + ((n : ℝ) + 1) * (1 - 1 / (Fintype.card ι : ℝ)) ^ n
        * ∑ i, (p i - 1 / (Fintype.card ι : ℝ)) ^ 2 ≤ expectedUnseen p (n + 2) := by
  have hk := one_le_card hp1
  have hk0 : (Fintype.card ι : ℝ) ≠ 0 := by linarith
  obtain ⟨c, hcd⟩ : ∃ c : ℝ, c = 1 - 1 / (Fintype.card ι : ℝ) := ⟨_, rfl⟩
  have hc : 0 ≤ c := by
    rw [hcd, sub_nonneg, div_le_one (by linarith)]
    exact hk
  have hkc : (Fintype.card ι : ℝ) * c = Fintype.card ι - 1 := by
    rw [hcd, mul_sub, mul_one, mul_one_div_cancel hk0]
  -- the linear terms cancel because the probabilities sum to one
  have hsum : ∑ i, ((1 - p i) - c) = 0 := by
    simp only [sum_sub_distrib, sum_const, card_univ, nsmul_eq_mul, hp1]
    linarith
  have hsq : ∑ i, ((1 - p i) - c) ^ 2 = ∑ i, (p i - 1 / (Fintype.card ι : ℝ)) ^ 2 :=
    sum_congr rfl fun i _ => by rw [hcd]; ring
  rw [← hcd, expectedUnseen_eq hp1, ← hsq]
  calc _ = ∑ i, (c ^ (n + 2) + ((n : ℝ) + 2) * c ^ (n + 1) * ((1 - p i) - c)
        + ((n : ℝ) + 1) * c ^ n * ((1 - p i) - c) ^ 2) := by
        rw [sum_add_distrib, sum_add_distrib, ← mul_sum, ← mul_sum, hsum, sum_const,
          card_univ, nsmul_eq_mul, mul_zero, add_zero]
    _ ≤ _ := sum_le_sum fun i _ => by
        have hi : p i ≤ 1 := hp1 ▸ single_le_sum (fun j _ => hp0 j) (mem_univ i)
        exact pow_above_tangent (sub_nonneg.mpr hi) hc n

/-- For search probabilities that are nonnegative and sum to one, the expected number of
unseen saddles after `N` searches is at least `k (1 - 1/k) ^ N`. -/
theorem expectedUnseen_ge (hp0 : ∀ i, 0 ≤ p i) (hp1 : ∑ i, p i = 1) (N : ℕ) :
    (Fintype.card ι : ℝ) * (1 - 1 / (Fintype.card ι : ℝ)) ^ N ≤ expectedUnseen p N := by
  have hk := one_le_card hp1
  have hk0 : (Fintype.card ι : ℝ) ≠ 0 := by linarith
  rcases N with _ | _ | n
  · rw [expectedUnseen_eq hp1]
    simp
  · rw [expectedUnseen_eq hp1]
    simp only [zero_add, pow_one, sum_sub_distrib, hp1, sum_const, card_univ, nsmul_eq_mul,
      mul_one]
    rw [mul_sub, mul_one, mul_one_div_cancel hk0]
  · have hc : 0 ≤ 1 - 1 / (Fintype.card ι : ℝ) := by
      rw [sub_nonneg, div_le_one (by linarith)]
      exact hk
    have hS : 0 ≤ ∑ i, (p i - 1 / (Fintype.card ι : ℝ)) ^ 2 :=
      sum_nonneg fun i _ => sq_nonneg _
    have h2 := mul_nonneg (mul_nonneg (by positivity : (0 : ℝ) ≤ (n : ℝ) + 1)
      (pow_nonneg hc n)) hS
    exact le_trans (le_add_of_nonneg_right h2) (expectedUnseen_gap hp0 hp1 n)

/-- For nonnegative search probabilities with sum one and at least two searches, the bound
`k (1 - 1/k) ^ N` is attained exactly when all saddles are equally likely. -/
theorem expectedUnseen_eq_iff (hp0 : ∀ i, 0 ≤ p i) (hp1 : ∑ i, p i = 1) {N : ℕ}
    (hN : 2 ≤ N) :
    expectedUnseen p N = (Fintype.card ι : ℝ) * (1 - 1 / (Fintype.card ι : ℝ)) ^ N
      ↔ p = equalOdds ι := by
  constructor
  · intro h
    obtain ⟨n, rfl⟩ := Nat.exists_eq_add_of_le' hN
    funext i
    show p i = 1 / (Fintype.card ι : ℝ)
    rcases (one_le_card hp1).eq_or_lt with h1 | h1
    · -- a single saddle is found with certainty
      have h2 : Fintype.card ι = 1 := by exact_mod_cast h1.symm
      have : Subsingleton ι := Fintype.card_le_one_iff_subsingleton.mp h2.le
      rw [← h1, div_one, ← hp1, Fintype.sum_subsingleton p i]
    · have hc : 0 < 1 - 1 / (Fintype.card ι : ℝ) := by
        rw [sub_pos, div_lt_one (by linarith)]
        exact h1
      have g := expectedUnseen_gap hp0 hp1 n
      rw [h] at g
      have hpos := mul_pos (by positivity : (0 : ℝ) < (n : ℝ) + 1) (pow_pos hc n)
      -- the spread of the probabilities must vanish
      have hS : ∑ i, (p i - 1 / (Fintype.card ι : ℝ)) ^ 2 = 0 := by
        refine le_antisymm ?_ (sum_nonneg fun i _ => sq_nonneg _)
        by_contra hlt
        have := mul_pos hpos (not_le.mp hlt)
        linarith
      have z := (sum_eq_zero_iff_of_nonneg
        (fun i _ => sq_nonneg (p i - 1 / (Fintype.card ι : ℝ)))).mp hS i (mem_univ i)
      exact sub_eq_zero.mp ((pow_eq_zero_iff two_ne_zero).mp z)
  · intro h
    rw [expectedUnseen_eq hp1, h]
    simp only [equalOdds, sum_const, card_univ, nsmul_eq_mul]

/-- If the search probabilities sum to one, the expected completeness is one minus the
expected unseen number divided by the number of saddles. -/
theorem expectedCompleteness_eq (hp1 : ∑ i, p i = 1) (N : ℕ) :
    expectedCompleteness p N = 1 - expectedUnseen p N / Fintype.card ι := by
  have hk := one_le_card hp1
  have hk0 : (Fintype.card ι : ℝ) ≠ 0 := by linarith
  have tot : ∑ ω : Fin N → ι, recordProb p ω = 1 := by
    unfold recordProb
    rw [← Fintype.sum_pow, hp1, one_pow]
  unfold expectedCompleteness expectedUnseen
  rw [eq_sub_iff_add_eq, sum_div, ← sum_add_distrib, ← tot]
  refine sum_congr rfl fun ω _ => ?_
  have h : ((found ω).card : ℝ) + ((found ω)ᶜ.card : ℝ) = Fintype.card ι := by
    exact_mod_cast card_add_card_compl (found ω)
  rw [mul_div_assoc, ← mul_add, ← add_div, h, div_self hk0, mul_one]

/-- For nonnegative search probabilities with sum one, assuming equally likely saddles never
underestimates the expected completeness, and strictly overestimates it if the saddles are not
equally likely and at least two searches are made. -/
theorem equalOdds_overestimates (hp0 : ∀ i, 0 ≤ p i) (hp1 : ∑ i, p i = 1) (N : ℕ) :
    expectedCompleteness p N ≤ expectedCompleteness (equalOdds ι) N ∧
      (2 ≤ N → p ≠ equalOdds ι →
        expectedCompleteness p N < expectedCompleteness (equalOdds ι) N) := by
  have hk : (0 : ℝ) < Fintype.card ι := by linarith [one_le_card hp1]
  have hu : ∑ i, equalOdds ι i = 1 := by
    simp only [equalOdds, sum_const, card_univ, nsmul_eq_mul]
    exact mul_one_div_cancel hk.ne'
  have hU : expectedUnseen (equalOdds ι) N
      = (Fintype.card ι : ℝ) * (1 - 1 / (Fintype.card ι : ℝ)) ^ N := by
    rw [expectedUnseen_eq hu]
    simp only [equalOdds, sum_const, card_univ, nsmul_eq_mul]
  have hge := expectedUnseen_ge hp0 hp1 N
  rw [expectedCompleteness_eq hp1, expectedCompleteness_eq hu, hU]
  constructor
  · have := div_le_div_of_nonneg_right hge hk.le
    linarith
  · intro hN hne
    have hlt := lt_of_le_of_ne hge
      (fun h => hne ((expectedUnseen_eq_iff hp0 hp1 hN).mp h.symm))
    have := div_lt_div_of_pos_right hlt hk
    linarith

end

end SaddleCatalogue
```

```lean
#print axioms SaddleCatalogue.equalOdds_overestimates
```

```
'SaddleCatalogue.equalOdds_overestimates' depends on axioms: [propext, Classical.choice, Quot.sound]
```

## Powers as sums over records

The Mathlib lemma `Fintype.sum_pow` states that the $N$th power of a finite sum is the sum, over all functions `Fin N → ι`, of the products of the chosen terms. Those functions are the search records. In `prob_missed`, $1-p_i$ is first written as the sum of the $p_a$ with the entry $a=i$ replaced by zero. After expansion, a record that contains $i$ has a zero factor, and any other record keeps its full probability. No induction on $N$ is needed. The same lemma normalises the record probabilities in `expectedCompleteness_eq`.

The other steps follow the derivation:

- `expectedUnseen_eq` exchanges the two sums with `sum_comm`.
- `pow_above_tangent` is the induction, with `ring` checking the expansion.
- `expectedUnseen_gap` cancels the linear terms in `hsum` and adds up the tangent inequalities with `sum_le_sum`.
- `expectedUnseen_ge` treats $N=0$, $N=1$ and $N=n+2$ separately.
- `expectedUnseen_eq_iff` shows that the squared spread vanishes, with $k=1$ as a separate case.
- `equalOdds_overestimates` carries the bound and its equality case over to completeness.

## Guarantees for averages, not for single campaigns

In the theorems, the finite type `ι` is the set of saddles, `Fintype.card ι` is $k$, and `p : ι → ℝ` gives the search probabilities. The hypotheses `hp0` and `hp1` say that these are nonnegative and sum to one; `one_le_card` derives $k\ge1$ from the second. The name `equalOdds` denotes the probabilities $1/k$, not odds ratios. A saddle with $p_i=0$ is allowed: it counts towards $k$ and is never found.

`equalOdds_overestimates` compares two expected values at the same $k$ and $N$. A single campaign can still find more saddles than the equal-probability average. The theorem also says nothing about an estimate of $k$ made from the searches themselves.

The step left to the user is to identify a real campaign with independent draws from one fixed `p`. The product in `recordProb` builds this in. Searches that are steered away from saddles already found break the assumption, and such a campaign may do better than the bound.
